import Mathlib

/-!
# Coulomb blur and lens blur of an electron beam at the optimum aperture

An electron beam is focused into a cone of half-angle a. The model assumes a Coulomb blur d_C = G/a^p, with G = A·I^m at current I, and a lens blur d_L = B·a^q, adding in quadrature. A, B, m, p, q are positive and independent of I and a. The optimum angle, where p·d_C² = q·d_L², is taken as given: ln a_opt = ((ln p − ln q)/2 + ln G − ln B)/(p+q). The expression for the least total blur is d_min = K·B·(G/B)^(q/(p+q)), with K = √(p+q)/(p^p·q^q)^(1/(2(p+q))).

Bx, mx, px, qx stand for B, m, p, q, and Jx for the current I. In the first two theorems Gx is G; in the last two it is the coefficient A, so that G = Gx·Jx^mx. All variables are positive numerical values in fixed units, and log is the natural logarithm.
-/

open Real

namespace CoulombBlurAndLensBlurOf

/-- At the angle a_opt, the logarithm of the Coulomb blur equals ½·ln(q/(p+q)) plus the logarithm of the expression d_min. This is the logarithmic form of d_C = √(q/(p+q))·d_min. -/
theorem log_coulomb_blur_at_optimum_angle (Gx Bx px qx : ℝ) (hGx : 0 < Gx) (hBx : 0 < Bx) (hpx : 0 < px) (hqx : 0 < qx) :
    log Gx - px * ((log px - log qx) / 2 + log Gx - log Bx) / (px + qx) = (log qx - log (px + qx)) / 2 + log (px + qx) / 2 - (px * log px + qx * log qx) / (2 * (px + qx)) + log Bx + qx * (log Gx - log Bx) / (px + qx) := by
  field_simp
  ring

/-- At the angle a_opt, the logarithm of the lens blur equals ½·ln(p/(p+q)) plus the logarithm of the expression d_min. This is the logarithmic form of d_L = √(p/(p+q))·d_min. -/
theorem log_lens_blur_at_optimum_angle (Gx Bx px qx : ℝ) (hGx : 0 < Gx) (hBx : 0 < Bx) (hpx : 0 < px) (hqx : 0 < qx) :
    log Bx + qx * ((log px - log qx) / 2 + log Gx - log Bx) / (px + qx) = (log px - log (px + qx)) / 2 + log (px + qx) / 2 - (px * log px + qx * log qx) / (2 * (px + qx)) + log Bx + qx * (log Gx - log Bx) / (px + qx) := by
  field_simp
  ring

/-- With the angle readjusted to a_opt at each current, the current exponent of the Coulomb blur, I·d(ln d_C)/dI, equals mq/(p+q). -/
theorem coulomb_blur_current_exponent_at_optimum_angle (Gx Bx Jx mx px qx : ℝ) (hGx : 0 < Gx) (hBx : 0 < Bx) (hJx : 0 < Jx) (hmx : 0 < mx)
    (hpx : 0 < px) (hqx : 0 < qx) :
    Jx * deriv (fun Jx ↦ log Gx + mx * log Jx - px * ((log px - log qx) / 2 + log Gx + mx * log Jx - log Bx) / (px + qx)) Jx = mx * qx / (px + qx) := by
  have hder : HasDerivAt (fun Jx ↦ log Gx + mx * log Jx - px * ((log px - log qx) / 2 + log Gx + mx * log Jx - log Bx) / (px + qx)) _ Jx :=
    ((((hasDerivAt_id' _).log (by positivity)).const_mul mx).const_add (log Gx)).fun_sub (((((((hasDerivAt_id' _).log (by positivity)).const_mul mx).const_add ((log px - log qx) / 2 + log Gx)).sub_const (log Bx)).const_mul px).div_const (px + qx))
  rw [hder.deriv]
  field_simp
  ring

/-- With the angle readjusted to a_opt at each current, the current exponent of the lens blur, I·d(ln d_L)/dI, equals mq/(p+q). -/
theorem lens_blur_current_exponent_at_optimum_angle (Gx Bx Jx mx px qx : ℝ) (hGx : 0 < Gx) (hBx : 0 < Bx) (hJx : 0 < Jx) (hmx : 0 < mx)
    (hpx : 0 < px) (hqx : 0 < qx) :
    Jx * deriv (fun Jx ↦ log Bx + qx * ((log px - log qx) / 2 + log Gx + mx * log Jx - log Bx) / (px + qx)) Jx = mx * qx / (px + qx) := by
  have hder : HasDerivAt (fun Jx ↦ log Bx + qx * ((log px - log qx) / 2 + log Gx + mx * log Jx - log Bx) / (px + qx)) _ Jx :=
    (((((((hasDerivAt_id' _).log (by positivity)).const_mul mx).const_add ((log px - log qx) / 2 + log Gx)).sub_const (log Bx)).const_mul qx).div_const (px + qx)).const_add (log Bx)
  rw [hder.deriv]
  field_simp

end CoulombBlurAndLensBlurOf
